import Mathlib

/-!
# Spectral purity of a blackbody: photon modes, slab transport and the optimum temperature

The spectral purity of a blackbody is the share of its power emitted in a wavelength band. For a narrow band it is proportional to x⁴/(eˣ − 1). Reduced photon energies hν/(k_BT) are u (general), x (band centre) and y (long-wavelength edge); r is the band's longest wavelength divided by its shortest.

One derivation counts equilibrium photon modes: nu is the frequency ν, cc the speed of light. Another treats a uniform, non-scattering plasma slab in local thermodynamic equilibrium: w1, w2 are the statistical weights of a lower and an upper state; A21, B21, B12 are the Einstein coefficients of spontaneous emission, stimulated emission and absorption; k is the net absorption coefficient, S0 the source function, z the distance from the rear face, and m the cosine between ray and surface normal.
-/

open Real

namespace SpectralPurityOfABlackbodyPhoton

/-- With two polarisations and wave number 2πν/c, a spherical shell in wave-vector space holds 8πν²/c³ modes per unit volume and unit frequency. -/
theorem mode_density_per_unit_frequency (nu cc : ℝ) (hnu : 0 < nu) (hcc : 0 < cc) :
    2 * 4 * π * (2 * π * nu / cc) ^ 2 * deriv (fun nu ↦ 2 * π * nu / cc) nu / (2 * π) ^ 3 = 8 * π * nu ^ 2 / cc ^ 3 := by
  have hder : HasDerivAt (fun nu ↦ 2 * π * nu / cc) _ nu :=
    ((hasDerivAt_id' _).const_mul (2 * π)).div_const cc
  rw [hder.deriv]
  field_simp
  ring

/-- For a mode with partition function Z = 1/(1 − exp(−u)), the mean photon number −d ln Z/du equals 1/(exp(u) − 1). -/
theorem mean_occupation_from_partition_function (u : ℝ) (hu : 0 < u) (hne : 1 - exp (-u) ≠ 0) (hne1 : exp u - 1 ≠ 0) :
    -deriv (fun u ↦ log (1 / (1 - exp (-u)))) u = 1 / (exp u - 1) := by
  have hder : HasDerivAt (fun u ↦ log (1 / (1 - exp (-u)))) _ u :=
    ((hasDerivAt_const _ 1).fun_div ((hasDerivAt_id' _).fun_neg.exp.const_sub 1) hne).log (by positivity)
  rw [hder.deriv]
  simp only [Real.exp_add, Real.exp_sub, Real.exp_neg]
  field_simp
  ring

/-- The logarithmic derivative of x⁴/(eˣ − 1) with respect to ln x is 4 − q(x), where q(x) = x/(1 − e⁻ˣ). -/
theorem log_derivative_of_narrow_band_purity (x : ℝ) (hx : 0 < x) (hne : exp x - 1 ≠ 0) (hne1 : 1 - exp (-x) ≠ 0) :
    x * deriv (fun x ↦ log (x ^ 4 / (exp x - 1))) x = 4 - x / (1 - exp (-x)) := by
  have hder : HasDerivAt (fun x ↦ log (x ^ 4 / (exp x - 1))) _ x :=
    (((hasDerivAt_id' _).fun_pow 4).fun_div ((hasDerivAt_id' _).exp.sub_const 1) hne).log (by positivity)
  rw [hder.deriv]
  simp only [Real.exp_add, Real.exp_sub, Real.exp_neg]
  field_simp
  ring

/-- For x > 0, the function q(x) = x/(1 − e⁻ˣ) has the derivative [1 − (1 + x)e⁻ˣ]/(1 − e⁻ˣ)². -/
theorem derivative_of_exponent_q (x : ℝ) (hx : 0 < x) (hne : 1 - exp (-x) ≠ 0) (hne1 : (1 - exp (-x)) ^ 2 ≠ 0) :
    deriv (fun x ↦ x / (1 - exp (-x))) x = (1 - (1 + x) * exp (-x)) / (1 - exp (-x)) ^ 2 := by
  have hder : HasDerivAt (fun x ↦ x / (1 - exp (-x))) _ x :=
    (hasDerivAt_id' _).fun_div ((hasDerivAt_id' _).fun_neg.exp.const_sub 1) hne
  rw [hder.deriv]
  ring

/-- For a pair of states with the Boltzmann population ratio (w2/w1) exp(−u), the ratio of spontaneous emission to net absorption is (A21/B21)/[(w1·B12/(w2·B21)) exp(u) − 1], provided the denominators are nonzero. -/
theorem emission_to_net_absorption_ratio_of_state_pair (u A21 B12 B21 w1 w2 : ℝ) (hu : 0 < u) (hA21 : 0 < A21) (hB12 : 0 < B12) (hB21 : 0 < B21)
    (hw1 : 0 < w1) (hw2 : 0 < w2) (hne : B12 - w2 / w1 * exp (-u) * B21 ≠ 0)
    (hne1 : w1 * B12 / (w2 * B21) * exp u - 1 ≠ 0) :
    w2 / w1 * exp (-u) * A21 / (B12 - w2 / w1 * exp (-u) * B21) = A21 / B21 / (w1 * B12 / (w2 * B21) * exp u - 1) := by
  simp only [Real.exp_add, Real.exp_sub, Real.exp_neg]
  field_simp

/-- The intensity I(z) = S0·[1 − exp(−k·z/m)] satisfies the transfer equation m·dI/dz = k·(S0 − I). -/
theorem slab_intensity_satisfies_transfer_equation (k m z S0 : ℝ) (hk : 0 < k) (hm : 0 < m) (hz : 0 < z) (hS0 : 0 < S0) :
    m * deriv (fun z ↦ S0 * (1 - exp ((-k) * z / m))) z = k * (S0 - S0 * (1 - exp ((-k) * z / m))) := by
  have hder : HasDerivAt (fun z ↦ S0 * (1 - exp ((-k) * z / m))) _ z :=
    ((((hasDerivAt_id' _).const_mul (-k)).div_const m).exp.const_sub 1).const_mul S0
  rw [hder.deriv]
  field_simp
  ring

/-- The difference (exp(r·y) − 1)/(exp(y) − 1) − r⁴ between the two sides of the finite-band optimum condition has, at r = 1, the derivative y·exp(y)/(exp(y) − 1) − 4 with respect to r. -/
theorem derivative_of_optimum_condition_at_zero_bandwidth (y : ℝ) (hy : 0 < y) (hne : exp y - 1 ≠ 0) :
    deriv (fun r ↦ (exp (r * y) - 1) / (exp y - 1) - r ^ 4) 1 = y * exp y / (exp y - 1) - 4 := by
  have hder : HasDerivAt (fun r ↦ (exp (r * y) - 1) / (exp y - 1) - r ^ 4) _ 1 :=
    ((((hasDerivAt_id' _).mul_const y).exp.sub_const 1).div_const (exp y - 1)).fun_sub ((hasDerivAt_id' _).fun_pow 4)
  rw [hder.deriv]
  ring

/-- For x > 0, the function q(x) = x/(1 − e⁻ˣ) satisfies x·dq/dx = q·(1 + x − q). -/
theorem differential_equation_for_exponent_q (x : ℝ) (hx : 0 < x) (hne : 1 - exp (-x) ≠ 0) :
    x * deriv (fun x ↦ x / (1 - exp (-x))) x = x / (1 - exp (-x)) * (1 + x - x / (1 - exp (-x))) := by
  have hder : HasDerivAt (fun x ↦ x / (1 - exp (-x))) _ x :=
    (hasDerivAt_id' _).fun_div ((hasDerivAt_id' _).fun_neg.exp.const_sub 1) hne
  rw [hder.deriv]
  field_simp
  ring

end SpectralPurityOfABlackbodyPhoton
